import Mathlib

/-!
# Electron fluxes and density in a quasi-ballistic transistor base

Electrons cross a transistor base from the emitter edge x = 0 to the collector edge x = w, in a steady state without electric field or recombination. Fp and Fm are the forward and backward fluxes, both counted positive, and J = Fp − Fm is the net flux. In a slice dx a fraction dx/b of either flux is reversed; b is the backscattering length. The collector sends no electrons back.

v is the one-way flux per unit of total density in equilibrium. Both fluxes have the mean speed 2v, so the density is dens = (Fp + Fm)/(2v). The faulty profile densw has the same J and the diffusion coefficient v·b, but assumes the exit velocity v at x = w.

n is the density at the emitter edge in full equilibrium with the emitter, and Jc is the net flux expressed through n.
-/

open Real

namespace ElectronFluxesAndDensityInA

/-- The slope of the forward flux is the backward flux minus the forward flux, divided by the backscattering length. -/
theorem forward_flux_balance (x w b J Fm Fp : ℝ) (hx : 0 < x) (hw : 0 < w) (hb : 0 < b) (hJ : 0 < J)
    (eFm : Fm = J * (w - x) / b) (eFp : Fp = J * (1 + (w - x) / b)) :
    deriv (fun x ↦ J * (1 + (w - x) / b)) x = (Fm - Fp) / b := by
  subst eFp eFm
  have hder : HasDerivAt (fun x ↦ J * (1 + (w - x) / b)) _ x :=
    ((((hasDerivAt_id' _).const_sub w).div_const b).const_add 1).const_mul J
  rw [hder.deriv]
  ring

/-- The negative slope of the backward flux is the forward flux minus the backward flux, divided by the backscattering length. -/
theorem backward_flux_balance (x w b J Fm Fp : ℝ) (hx : 0 < x) (hw : 0 < w) (hb : 0 < b) (hJ : 0 < J)
    (eFm : Fm = J * (w - x) / b) (eFp : Fp = J * (1 + (w - x) / b)) :
    -deriv (fun x ↦ J * (w - x) / b) x = (Fp - Fm) / b := by
  subst eFp eFm
  have hder : HasDerivAt (fun x ↦ J * (w - x) / b) _ x :=
    (((hasDerivAt_id' _).const_sub w).const_mul J).div_const b
  rw [hder.deriv]
  ring

/-- With the net flux Jc, the forward flux at the emitter edge equals n·v. -/
theorem forward_flux_at_emitter_edge (w b v n Jc : ℝ) (hw : 0 < w) (hb : 0 < b) (hv : 0 < v) (hn : 0 < n)
    (eJc : Jc = n / (w / (v * b) + 1 / v)) :
    Jc * (1 + (w - 0) / b) = n * v := by
  subst eJc
  field_simp
  ring

/-- The density formed from the two fluxes obeys the diffusion law for the net flux J, with the diffusion coefficient v·b. -/
theorem density_satisfies_diffusion_law (x w b v J : ℝ) (hx : 0 < x) (hw : 0 < w) (hb : 0 < b) (hv : 0 < v) (hJ : 0 < J) :
    (-v) * b * deriv (fun x ↦ (J * (1 + (w - x) / b) + J * (w - x) / b) / (2 * v)) x = J := by
  have hder : HasDerivAt (fun x ↦ (J * (1 + (w - x) / b) + J * (w - x) / b) / (2 * v)) _ x :=
    ((((((hasDerivAt_id' _).const_sub w).div_const b).const_add 1).const_mul J).fun_add ((((hasDerivAt_id' _).const_sub w).const_mul J).div_const b)).div_const (2 * v)
  rw [hder.deriv]
  field_simp
  ring

/-- The faulty density profile lies above the density formed from the two fluxes by J/(2v). -/
theorem faulty_density_excess (x w b v J Fm Fp dens densw : ℝ) (hx : 0 < x) (hw : 0 < w) (hb : 0 < b) (hv : 0 < v)
    (hJ : 0 < J) (eFm : Fm = J * (w - x) / b) (eFp : Fp = J * (1 + (w - x) / b))
    (edens : dens = (Fp + Fm) / (2 * v)) (edensw : densw = J / v + J * (w - x) / (v * b)) :
    densw - dens = J / (2 * v) := by
  subst edensw edens eFp eFm
  ring

/-- With the net flux Jc, the density at the emitter edge is lower than the equilibrium value n by Jc/(2v). -/
theorem density_at_emitter_edge (w b v n Jc : ℝ) (hw : 0 < w) (hb : 0 < b) (hv : 0 < v) (hn : 0 < n)
    (eJc : Jc = n / (w / (v * b) + 1 / v)) :
    (Jc * (1 + (w - 0) / b) + Jc * (w - 0) / b) / (2 * v) = n - Jc / (2 * v) := by
  subst eJc
  field_simp
  ring

end ElectronFluxesAndDensityInA
